import Mathlib

/-!
# Free-carrier correction to the one- and two-photon intensity profile

A rectangular light pulse of intensity I₀ enters a solid with constant one- and two-photon absorption coefficients α and β. Each one- or two-photon event creates one electron–hole pair. The pairs (density N, initially zero) neither move nor recombine, and absorb with cross section σ. At depth z and time t behind the pulse front, ∂I/∂z = −αI − βI² − σNI and ∂N/∂t = (αI + βI²/2)/(ħω), with ħω the photon energy.

Symbols: xi = αz; s = 1 − exp(−αz); b = βI₀/α; Ds = 1 + b·s; th = σI₀t/(ħω); ibar = Ī/I₀, where Ī is the uncorrected intensity (σ = 0). ps is the ratio of two-photon to one-photon pair generation under Ī. The correction coefficients g1 and g2, functions of s, are defined by Ī/I = 1 + th·g1 + th²·g2 + …. prof0 is I/I₀ for β = 0.
-/

open Real

namespace FreeCarrierCorrectionToTheOne

/-- The uncorrected profile ibar = exp(−xi)/(1 + b(1 − exp(−xi))) satisfies d(ibar)/d(xi) = −ibar − b·ibar², the scaled equation of one- and two-photon absorption without free-carrier absorption. -/
theorem uncorrected_profile_solves_absorption_equation (b xi ibar : ℝ) (hb : 0 < b) (hxi : 0 < xi) (hne : 1 + b * (1 - exp (-xi)) ≠ 0)
    (eibar : ibar = exp (-xi) / (1 + b * (1 - exp (-xi)))) :
    deriv (fun xi ↦ exp (-xi) / (1 + b * (1 - exp (-xi)))) xi = (-ibar) - b * ibar ^ 2 := by
  subst eibar
  have hder : HasDerivAt (fun xi ↦ exp (-xi) / (1 + b * (1 - exp (-xi)))) _ xi :=
    (hasDerivAt_id' _).fun_neg.exp.fun_div ((((hasDerivAt_id' _).fun_neg.exp.const_sub 1).const_mul b).const_add 1) hne
  rw [hder.deriv]
  field_simp

/-- With ps = b(1 − s)/(2·Ds), the ratio 1 + ps of total to one-photon pair generation in the uncorrected profile equals 1/2 + (1 + b)/(2·Ds). -/
theorem pair_generation_factor_partial_fractions (b s Ds ps : ℝ) (hb : 0 < b) (hs : 0 < s) (eDs : Ds = 1 + b * s)
    (eps : ps = b * (1 - s) / (2 * Ds)) :
    1 + ps = 1 / 2 + (1 + b) / (2 * Ds) := by
  subst eps eDs
  field_simp
  ring

/-- For the first correction coefficient g1 = (s + ((1 + b)/b)·ln Ds)/(2·Ds), the derivative of Ds·g1 with respect to s equals 1 + ps. -/
theorem deriv_weighted_first_correction_eq_pair_generation_factor (b s Ds ps : ℝ) (hb : 0 < b) (hs : 0 < s) (eDs : Ds = 1 + b * s)
    (eps : ps = b * (1 - s) / (2 * Ds)) :
    deriv (fun s ↦ (1 + b * s) * ((s + (1 + b) / b * log (1 + b * s)) / (2 * (1 + b * s)))) s = 1 + ps := by
  subst eps eDs
  have hder : HasDerivAt (fun s ↦ (1 + b * s) * ((s + (1 + b) / b * log (1 + b * s)) / (2 * (1 + b * s)))) _ s :=
    (((hasDerivAt_id' _).const_mul b).const_add 1).fun_mul (((hasDerivAt_id' _).fun_add (((((hasDerivAt_id' _).const_mul b).const_add 1).log (by positivity)).const_mul ((1 + b) / b))).fun_div ((((hasDerivAt_id' _).const_mul b).const_add 1).const_mul 2) (by positivity))
  rw [hder.deriv]
  field_simp
  ring

/-- The derivative of the first correction coefficient g1 = (s + ((1 + b)/b)·ln Ds)/(2·Ds) with respect to s is (2 + b − (1 + b)·ln Ds)/(2·Ds²). -/
theorem slope_of_first_correction (b s Ds : ℝ) (hb : 0 < b) (hs : 0 < s) (eDs : Ds = 1 + b * s) :
    deriv (fun s ↦ (s + (1 + b) / b * log (1 + b * s)) / (2 * (1 + b * s))) s = (2 + b - (1 + b) * log Ds) / (2 * Ds ^ 2) := by
  subst eDs
  have hder : HasDerivAt (fun s ↦ (s + (1 + b) / b * log (1 + b * s)) / (2 * (1 + b * s))) _ s :=
    ((hasDerivAt_id' _).fun_add (((((hasDerivAt_id' _).const_mul b).const_add 1).log (by positivity)).const_mul ((1 + b) / b))).fun_div ((((hasDerivAt_id' _).const_mul b).const_add 1).const_mul 2) (by positivity)
  rw [hder.deriv]
  field_simp
  ring

/-- For the second correction coefficient g2 = (2(b·s − ln Ds) + (1 + b)(ln Ds)²)/(8b²·Ds), the derivative of Ds·g2 with respect to s equals g1/2. -/
theorem deriv_weighted_second_correction_eq_half_first_correction (b s Ds g1 : ℝ) (hb : 0 < b) (hs : 0 < s) (eDs : Ds = 1 + b * s)
    (eg1 : g1 = (s + (1 + b) / b * log Ds) / (2 * Ds)) :
    deriv (fun s ↦ (1 + b * s) * ((2 * (b * s - log (1 + b * s)) + (1 + b) * (log (1 + b * s)) ^ 2) / (8 * b ^ 2 * (1 + b * s)))) s = g1 / 2 := by
  subst eg1 eDs
  have hder : HasDerivAt (fun s ↦ (1 + b * s) * ((2 * (b * s - log (1 + b * s)) + (1 + b) * (log (1 + b * s)) ^ 2) / (8 * b ^ 2 * (1 + b * s)))) _ s :=
    (((hasDerivAt_id' _).const_mul b).const_add 1).fun_mul ((((((hasDerivAt_id' _).const_mul b).fun_sub ((((hasDerivAt_id' _).const_mul b).const_add 1).log (by positivity))).const_mul 2).fun_add ((((((hasDerivAt_id' _).const_mul b).const_add 1).log (by positivity)).fun_pow 2).const_mul (1 + b))).fun_div ((((hasDerivAt_id' _).const_mul b).const_add 1).const_mul (8 * b ^ 2)) (by positivity))
  rw [hder.deriv]
  field_simp
  ring

/-- The expression th·(1 − s)/(1 + th·s/2), which is the running fluence for β = 0 in units of ħω/σ, has as its derivative with respect to th the relative intensity prof0 = (1 − s)/(1 + th·s/2)². -/
theorem intensity_from_running_fluence_without_two_photon_absorption (th s prof0 : ℝ) (hth : 0 < th) (hs : 0 < s)
    (eprof0 : prof0 = (1 - s) / (1 + th * s / 2) ^ 2) :
    deriv (fun th ↦ th * (1 - s) / (1 + th * s / 2)) th = prof0 := by
  subst eprof0
  have hder : HasDerivAt (fun th ↦ th * (1 - s) / (1 + th * s / 2)) _ th :=
    ((hasDerivAt_id' _).mul_const (1 - s)).fun_div ((((hasDerivAt_id' _).mul_const s).div_const 2).const_add 1) (by positivity)
  rw [hder.deriv]
  ring

end FreeCarrierCorrectionToTheOne
